import Mathlib

/-!
# Shape equation of a fluid film and elastic constants of microemulsion droplets

A surfactant film has energy (ks/2)∮(2Hs+cs)²dA + ss·area + ps·volume + kbs∮Ks dA, with mean and Gaussian curvatures Hs, Ks, bending and Gaussian moduli ks, kbs, spontaneous curvature cs, area cost ss and outer minus inner pressure ps. Flat-film tension is gs. The shape equation is Eshape + 2ks∇²Hs = 0. A sphere of radius Rs has Hs = −1/Rs; dH is its mean-curvature change per unit outward displacement in a degree-ll harmonic. A torus has tube radius at', centre-line radius rho·at', tube angle th from the outer equator, and mean and Gaussian curvatures Ht, Kt.

Droplets coexisting with a flat film (ps=0) of tension gv have radius Rv, energy Gv and, by equipartition at thermal energy tv, variance wv of each degree-2 amplitude relative to Rv. The inferred ks, cs, ss, kbs are kf, cf, sf, bf. Abbreviations: Xf = gv·Rv², Zf = tv/(4wv), ff = Xf/(Xf+Zf).
-/

open Real

namespace ShapeEquationOfAFluidFilm

/-- The terms of the first variation of the energy that contain no derivative of the normal displacement have a coefficient that combines into Eshape = ps − 2ss·Hs + ks(2Hs + cs)(2Hs² − 2Ks − cs·Hs). -/
theorem variation_terms_combine_to_shape_expression (Hs Ks cs ss ps ks Eshape : ℝ) (hks : 0 < ks)
    (eEshape : Eshape = ps - 2 * ss * Hs + ks * (2 * Hs + cs) * (2 * Hs ^ 2 - 2 * Ks - cs * Hs)) :
    ks * (2 * Hs + cs) * (4 * Hs ^ 2 - 2 * Ks) - ks * Hs * (2 * Hs + cs) ^ 2 - 2 * ss * Hs + ps = Eshape := by
  subst eEshape
  ring

/-- With the flat-film tension gs = ss + ks·cs²/2, the shape expression without its Laplacian term multiplies out to ps − 2gs·Hs − 2ks·cs·Ks + 4ks·Hs(Hs² − Ks). -/
theorem shape_expression_in_terms_of_flat_film_tension (Hs Ks cs ss ps ks Eshape gs : ℝ) (hks : 0 < ks)
    (eEshape : Eshape = ps - 2 * ss * Hs + ks * (2 * Hs + cs) * (2 * Hs ^ 2 - 2 * Ks - cs * Hs))
    (egs : gs = ss + ks * cs ^ 2 / 2) :
    Eshape = ps - 2 * gs * Hs - 2 * ks * cs * Ks + 4 * ks * Hs * (Hs ^ 2 - Ks) := by
  subst egs eEshape
  ring

/-- With zero spontaneous curvature, area cost and pressure difference, and without the Gaussian term, a sphere of any radius has energy 8π·ks. -/
theorem sphere_bending_energy_eq_eight_pi_modulus (ks Rs : ℝ) (hks : 0 < ks) (hRs : 0 < Rs) :
    4 * π * Rs ^ 2 * (ks / 2 * (0 - 2 / Rs) ^ 2 + 0) + 4 * π * 0 * Rs ^ 3 / 3 = 8 * π * ks := by
  field_simp
  ring

/-- With hh = rho + cos th, the torus curvatures Ht = −(rho + 2cos th)/(2at'·hh) and Kt = cos th/(at'²·hh) satisfy Ht² − Kt = rho²/(4at'²·hh²). -/
theorem torus_mean_curvature_sq_sub_gaussian_curvature (at' th rho hh Ht Kt : ℝ) (hat' : 0 < at') (hrho : 0 < rho) (hne : 2 * at' * hh ≠ 0)
    (hne1 : at' ^ 2 * hh ≠ 0) (hne2 : 4 * at' ^ 2 * hh ^ 2 ≠ 0) (ehh : hh = rho + cos th)
    (eHt : Ht = (-(rho + 2 * cos th)) / (2 * at' * hh)) (eKt : Kt = cos th / (at' ^ 2 * hh)) :
    Ht ^ 2 - Kt = rho ^ 2 / (4 * at' ^ 2 * hh ^ 2) := by
  subst eKt eHt ehh
  field_simp
  ring

/-- For a spherical harmonic of degree ll, the mean-curvature change per unit displacement, −(ll − 1)(ll + 2)/(2Rs²), is the sum of the Laplacian part −ll(ll + 1)/(2Rs²) and the curvature part 1/Rs². -/
theorem harmonic_mean_curvature_change_splits (Rs ll dH : ℝ) (hRs : 0 < Rs) (edH : dH = (-(ll - 1)) * (ll + 2) / (2 * Rs ^ 2)) :
    dH = (-ll) * (ll + 1) / (2 * Rs ^ 2) + 1 / Rs ^ 2 := by
  subst edH
  ring

/-- At zero pressure difference, the energy of a spherical droplet including the Gaussian term 4π·kbs equals 4π(gs·Rs² − 2ks·cs·Rs + 2ks + kbs). -/
theorem spherical_droplet_total_energy (cs ss kbs ks Rs gs : ℝ) (hks : 0 < ks) (hRs : 0 < Rs) (egs : gs = ss + ks * cs ^ 2 / 2) :
    4 * π * Rs ^ 2 * (ks / 2 * (cs - 2 / Rs) ^ 2 + ss) + 4 * π * 0 * Rs ^ 3 / 3 + 4 * π * kbs = 4 * π * (gs * Rs ^ 2 - 2 * ks * cs * Rs + 2 * ks + kbs) := by
  subst egs
  field_simp
  ring

/-- With the bending modulus kf = (Xf + Zf)/6, the spontaneous curvature cf = gv·Rv/kf given by the equilibrium condition of the sphere equals 6ff/Rv. -/
theorem inferred_spontaneous_curvature (gv Rv wv tv Xf Zf kf cf ff : ℝ) (hgv : 0 < gv) (hRv : 0 < Rv) (hwv : 0 < wv)
    (htv : 0 < tv) (eXf : Xf = gv * Rv ^ 2) (eZf : Zf = tv / (4 * wv))
    (ekf : kf = (Xf + Zf) / 6) (ecf : cf = gv * Rv / kf) (eff : ff = Xf / (Xf + Zf)) :
    cf = 6 * ff / Rv := by
  subst eff ecf ekf eZf eXf
  field_simp

/-- With kf = (Xf + Zf)/6 and cf = gv·Rv/kf, the cost of unit area sf = gv − kf·cf²/2 equals gv(1 − 3ff). -/
theorem inferred_area_cost (gv Rv wv tv Xf Zf ff kf cf sf : ℝ) (hgv : 0 < gv) (hRv : 0 < Rv) (hwv : 0 < wv)
    (htv : 0 < tv) (eXf : Xf = gv * Rv ^ 2) (eZf : Zf = tv / (4 * wv))
    (eff : ff = Xf / (Xf + Zf)) (ekf : kf = (Xf + Zf) / 6) (ecf : cf = gv * Rv / kf)
    (esf : sf = gv - kf * cf ^ 2 / 2) :
    sf = gv * (1 - 3 * ff) := by
  subst esf ecf ekf eff eZf eXf
  field_simp
  ring

/-- With kf = (Xf + Zf)/6, the Gaussian modulus bf = Xf − 2kf + Gv/(4π) that corresponds to a droplet energy Gv equals (2Xf − Zf)/3 + Gv/(4π). -/
theorem inferred_gaussian_modulus (gv Rv wv tv Gv Xf Zf kf bf : ℝ) (hgv : 0 < gv) (hRv : 0 < Rv) (hwv : 0 < wv)
    (htv : 0 < tv) (hGv : 0 < Gv) (eXf : Xf = gv * Rv ^ 2) (eZf : Zf = tv / (4 * wv))
    (ekf : kf = (Xf + Zf) / 6) (ebf : bf = Xf - 2 * kf + Gv / (4 * π)) :
    bf = (2 * Xf - Zf) / 3 + Gv / (4 * π) := by
  subst ebf ekf eZf eXf
  ring

/-- At fixed radius, variance and thermal energy, the logarithmic derivative of the inferred bending modulus with respect to the flat-film tension is (gv/kf)·∂kf/∂gv = ff. -/
theorem bending_modulus_log_derivative_wrt_tension (gv Rv wv tv Xf Zf ff kf : ℝ) (hgv : 0 < gv) (hRv : 0 < Rv) (hwv : 0 < wv) (htv : 0 < tv)
    (eXf : Xf = gv * Rv ^ 2) (eZf : Zf = tv / (4 * wv)) (eff : ff = Xf / (Xf + Zf))
    (ekf : kf = (Xf + Zf) / 6) :
    gv * deriv (fun gv ↦ (gv * Rv ^ 2 + tv / (4 * wv)) / 6) gv / kf = ff := by
  subst ekf eff eZf eXf
  have hder : HasDerivAt (fun gv ↦ (gv * Rv ^ 2 + tv / (4 * wv)) / 6) _ gv :=
    (((hasDerivAt_id' _).mul_const (Rv ^ 2)).add_const (tv / (4 * wv))).div_const 6
  rw [hder.deriv]
  field_simp

/-- At fixed tension, variance and thermal energy, the logarithmic derivative of the inferred bending modulus with respect to the droplet radius is (Rv/kf)·∂kf/∂Rv = 2ff. -/
theorem bending_modulus_log_derivative_wrt_radius (gv Rv wv tv Xf Zf ff kf : ℝ) (hgv : 0 < gv) (hRv : 0 < Rv) (hwv : 0 < wv) (htv : 0 < tv)
    (eXf : Xf = gv * Rv ^ 2) (eZf : Zf = tv / (4 * wv)) (eff : ff = Xf / (Xf + Zf))
    (ekf : kf = (Xf + Zf) / 6) :
    Rv * deriv (fun Rv ↦ (gv * Rv ^ 2 + tv / (4 * wv)) / 6) Rv / kf = 2 * ff := by
  subst ekf eff eZf eXf
  have hder : HasDerivAt (fun Rv ↦ (gv * Rv ^ 2 + tv / (4 * wv)) / 6) _ Rv :=
    ((((hasDerivAt_id' _).fun_pow 2).const_mul gv).add_const (tv / (4 * wv))).div_const 6
  rw [hder.deriv]
  field_simp
  ring

/-- At fixed tension, radius and thermal energy, the logarithmic derivative of the inferred bending modulus with respect to the variance of a degree-2 amplitude is (wv/kf)·∂kf/∂wv = −(1 − ff). -/
theorem bending_modulus_log_derivative_wrt_variance (gv Rv wv tv Xf Zf ff kf : ℝ) (hgv : 0 < gv) (hRv : 0 < Rv) (hwv : 0 < wv) (htv : 0 < tv)
    (eXf : Xf = gv * Rv ^ 2) (eZf : Zf = tv / (4 * wv)) (eff : ff = Xf / (Xf + Zf))
    (ekf : kf = (Xf + Zf) / 6) :
    wv * deriv (fun wv ↦ (gv * Rv ^ 2 + tv / (4 * wv)) / 6) wv / kf = -(1 - ff) := by
  subst ekf eff eZf eXf
  have hder : HasDerivAt (fun wv ↦ (gv * Rv ^ 2 + tv / (4 * wv)) / 6) _ wv :=
    (((hasDerivAt_const _ tv).fun_div ((hasDerivAt_id' _).const_mul 4) (by positivity)).const_add (gv * Rv ^ 2)).div_const 6
  rw [hder.deriv]
  field_simp
  ring

end ShapeEquationOfAFluidFilm
